import Mathlib

/-!
# Hole profile and reclaimed charge in an emitter with a recombining contact

Holes are injected into a uniform n-type emitter at the depletion edge, x = 0, and recombine at a contact at x = w. Injection is low, and holes move only by diffusion, with constant diffusivity D and lifetime τ. The contact has a constant recombination velocity S and stores no holes. The hole density at x = 0 follows the junction voltage without delay.

Here w is the emitter thickness, ell = √(Dτ) the diffusion length, s = S·ell/D and g = S·w/D. The function of x in the theorems is the steady excess hole density divided by its value at x = 0.

The reclaimed fraction is the low-frequency capacitance of the holes divided by dQ/dV, the response of their stored charge Q to a slow change of the voltage V. It is the share of the added charge that returns through the junction after a small voltage step is removed.
-/

open Real

namespace HoleProfileAndReclaimedChargeIn

/-- At the contact, −ell times the slope of the steady hole profile equals s times its value there. This is the boundary condition set by the recombination velocity. -/
theorem steady_profile_satisfies_contact_condition (ell w s : ℝ) (hell : 0 < ell) (hw : 0 < w) (hs : 0 < s) :
    (-ell) * deriv (fun x ↦ (cosh ((w - x) / ell) + s * sinh ((w - x) / ell)) / (cosh (w / ell) + s * sinh (w / ell))) w = s * ((cosh ((w - w) / ell) + s * sinh ((w - w) / ell)) / (cosh (w / ell) + s * sinh (w / ell))) := by
  have hder : HasDerivAt (fun x ↦ (cosh ((w - x) / ell) + s * sinh ((w - x) / ell)) / (cosh (w / ell) + s * sinh (w / ell))) _ w :=
    ((((hasDerivAt_id' _).const_sub w).div_const ell).cosh.fun_add ((((hasDerivAt_id' _).const_sub w).div_const ell).sinh.const_mul s)).div_const (cosh (w / ell) + s * sinh (w / ell))
  rw [hder.deriv]
  simp only [Real.sinh_eq, Real.cosh_eq, Real.tanh_eq_sinh_div_cosh]
  field_simp
  ring

/-- At the depletion edge, −ell times the slope of the steady hole profile equals (s + tanh(w/ell)) / (1 + s·tanh(w/ell)). -/
theorem steady_profile_slope_at_depletion_edge (ell w s : ℝ) (hell : 0 < ell) (hw : 0 < w) (hs : 0 < s) :
    (-ell) * deriv (fun x ↦ (cosh ((w - x) / ell) + s * sinh ((w - x) / ell)) / (cosh (w / ell) + s * sinh (w / ell))) 0 = (s + tanh (w / ell)) / (1 + s * tanh (w / ell)) := by
  have hder : HasDerivAt (fun x ↦ (cosh ((w - x) / ell) + s * sinh ((w - x) / ell)) / (cosh (w / ell) + s * sinh (w / ell))) _ 0 :=
    ((((hasDerivAt_id' _).const_sub w).div_const ell).cosh.fun_add ((((hasDerivAt_id' _).const_sub w).div_const ell).sinh.const_mul s)).div_const (cosh (w / ell) + s * sinh (w / ell))
  rw [hder.deriv]
  simp only [Real.sinh_eq, Real.cosh_eq, Real.tanh_eq_sinh_div_cosh]
  field_simp
  ring

/-- Dividing the thin-emitter (w ≪ ell) expression for the low-frequency capacitance by that for dQ/dV, both in the same units, gives a reclaimed fraction of (2/3)·[1 + 1/((1 + g)(2 + g))]. -/
theorem thin_emitter_reclaimed_fraction (g : ℝ) (hg : 0 < g) :
    (3 + 3 * g + g ^ 2) / (3 * (1 + g) ^ 2) / ((2 + g) / (2 * (1 + g))) = 2 / 3 * (1 + 1 / ((1 + g) * (2 + g))) := by
  field_simp
  ring

end HoleProfileAndReclaimedChargeIn
